import Mathlib

/-!
# Statistical error of the ballistic ratio from carrier counting

Carriers injected at the top of a transistor's source barrier move independently and either return to the source, with probability x, or reach the drain, which injects none. Injected and returning carriers have equal mean speeds, so net flux is proportional to 1−x, density at the barrier top to 1+x, and the ballistic ratio is B = (1−x)/(1+x).

A Monte Carlo run injects n carriers. The fraction z that returns gives the estimate (1−z)/(1+z), and y = (z−x)/(1+x) is the scaled deviation of z. For one carrier, u is the relative fluctuation of its flux contribution minus that of its density contribution: −2/(1+x) if it returns, 2x/(1−x²) otherwise.

In a channel with two scattering sites, p is the probability that a site reverses a carrier, and path probabilities add classically.
-/

open Real

namespace StatisticalErrorOfTheBallisticRatio

/-- For two scattering sites, the probability p of immediate reflection plus the summed probability p(1−p)²/(1−p²) of the other returning paths equals 2p/(1+p). -/
theorem two_site_return_probability (p : ℝ) (hp : 0 < p) (hne : 1 - p ^ 2 ≠ 0) :
    p + p * (1 - p) ^ 2 / (1 - p ^ 2) = 2 * p / (1 + p) := by
  field_simp
  ring

/-- With return probability 2p/(1+p), the ballistic ratio is (1−p)/(1+3p). -/
theorem two_site_ballistic_ratio (p : ℝ) (hp : 0 < p) :
    (1 - 2 * p / (1 + p)) / (1 + 2 * p / (1 + p)) = (1 - p) / (1 + 3 * p) := by
  field_simp
  ring

/-- For a returning fraction z > 0, the relative fluctuation of the flux minus that of the density equals −2(z−x)/(1−x²). -/
theorem flux_minus_density_relative_fluctuation (x z : ℝ) (hx : 0 < x) (hz : 0 < z) (hne : 1 - x ≠ 0) (hne1 : 1 - x ^ 2 ≠ 0) :
    (1 - z) / (1 - x) - (1 + z) / (1 + x) = (-2) * (z - x) / (1 - x ^ 2) := by
  field_simp
  ring

/-- The two values of u, weighted with their probabilities x and 1−x, average to zero. -/
theorem single_carrier_fluctuation_mean_zero (x : ℝ) (hx : 0 < x) (hne : 1 - x ^ 2 ≠ 0) :
    x * ((-2) / (1 + x)) + (1 - x) * 2 * x / (1 - x ^ 2) = 0 := by
  field_simp
  ring

/-- The mean square of u over the two outcomes is 4x/((1+x)²(1−x)). -/
theorem single_carrier_fluctuation_mean_square (x : ℝ) (hx : 0 < x) (hne : 1 - x ^ 2 ≠ 0) (hne1 : (1 + x) ^ 2 * (1 - x) ≠ 0) :
    x * (2 / (1 + x)) ^ 2 + (1 - x) * (2 * x / (1 - x ^ 2)) ^ 2 = 4 * x / ((1 + x) ^ 2 * (1 - x)) := by
  grind

/-- The squared logarithmic derivative of B with respect to x, multiplied by the binomial variance x(1−x)/n of the returning fraction, equals 4x/((1+x)²(1−x)n). -/
theorem linearized_relative_variance_of_ballistic_ratio (x n : ℝ) (hx : 0 < x) (hn : 0 < n) (hne : (1 - x) / (1 + x) ≠ 0)
    (hne1 : (1 + x) ^ 2 * (1 - x) * n ≠ 0) :
    (deriv (fun x ↦ (1 - x) / (1 + x)) x / ((1 - x) / (1 + x))) ^ 2 * x * (1 - x) / n = 4 * x / ((1 + x) ^ 2 * (1 - x) * n) := by
  have hder : HasDerivAt (fun x ↦ (1 - x) / (1 + x)) _ x :=
    ((hasDerivAt_id' _).const_sub 1).fun_div ((hasDerivAt_id' _).const_add 1) (by positivity)
  rw [hder.deriv]
  field_simp
  ring

/-- For z > 0, the relative error of the estimated ballistic ratio equals the linear term −2(z−x)/(1−x²) times the factor (1+x)/(1+z). -/
theorem relative_error_of_ballistic_ratio_estimate (x z : ℝ) (hx : 0 < x) (hz : 0 < z) (hne : (1 - x) / (1 + x) ≠ 0) (hne1 : 1 - x ^ 2 ≠ 0) :
    (1 - z) / (1 + z) / ((1 - x) / (1 + x)) - 1 = (-2) * (z - x) / (1 - x ^ 2) * (1 + x) / (1 + z) := by
  grind

/-- For y > 0, the factor y/(1+y), to which the relative error of the estimate is proportional, equals y − y² + y³ with the exact remainder −y⁴/(1+y). -/
theorem error_factor_expansion_with_remainder (y : ℝ) (hy : 0 < y) :
    y / (1 + y) = y - y ^ 2 + y ^ 3 - y ^ 4 / (1 + y) := by
  field_simp
  ring

/-- For y > 0, the square of y/(1+y) equals y² − 2y³ + 3y⁴ − 4y⁵ with the exact remainder y⁶(5+4y)/(1+y)². -/
theorem squared_error_factor_expansion_with_remainder (y : ℝ) (hy : 0 < y) :
    (y / (1 + y)) ^ 2 = y ^ 2 - 2 * y ^ 3 + 3 * y ^ 4 - 4 * y ^ 5 + y ^ 6 * (5 + 4 * y) / (1 + y) ^ 2 := by
  field_simp
  ring

/-- Half the sum of −2(1−2x)/(1+x) and 8x(1−x)/(1+x)², the two contributions to the coefficient of 1/n in the relative correction to the estimate's variance, equals (5x−1−2x²)/(1+x)². -/
theorem standard_error_correction_coefficient (x : ℝ) (hx : 0 < x) :
    ((-2) * (1 - 2 * x) / (1 + x) + 8 * x * (1 - x) / (1 + x) ^ 2) / 2 = (5 * x - 1 - 2 * x ^ 2) / (1 + x) ^ 2 := by
  field_simp
  ring

end StatisticalErrorOfTheBallisticRatio
